import Mathlib

/-!
# Ladder factors of cubic vibrational couplings

A molecule's vibrations are described as harmonic oscillators coupled by cubic terms of the potential, treated in second-order perturbation theory. The symbols n1, n2 and n3 are the vibrational quantum numbers of three distinct modes 1, 2 and 3, taken here as positive real numbers. A cubic term can move quanta between modes. Each such change contributes its squared ladder-operator matrix element, here called its ladder factor: removing one quantum from a mode with quantum number n gives a factor n, and adding one gives n + 1. A change and its reverse have energy denominators of opposite sign, so their ladder factors are subtracted. The coupling constants, numerical prefactors and energy denominators are not included. In the comments, Nᵢ = nᵢ + ½.
-/

open Real

namespace LadderFactorsOfCubicVibrationalCouplings

/-- The ladder factor for removing two quanta from mode 1 and adding one to mode 2, minus that for the reverse change, equals N₁² − 4N₁N₂ + ¾. -/
theorem ladder_factor_difference_two_quanta_for_one (n1 n2 : ℝ) (hn1 : 0 < n1) (hn2 : 0 < n2) :
    n1 * (n1 - 1) * (n2 + 1) - (n1 + 1) * (n1 + 2) * n2 = (n1 + 1 / 2) ^ 2 - 4 * (n1 + 1 / 2) * (n2 + 1 / 2) + 3 / 4 := by
  ring

/-- The ladder factor for removing one quantum each from modes 1 and 2 and adding one to mode 3, minus that for the reverse change, equals N₁N₂ − N₃(N₁ + N₂) + ¼. -/
theorem ladder_factor_difference_one_quantum_each_for_one (n1 n2 n3 : ℝ) (hn1 : 0 < n1) (hn2 : 0 < n2) (hn3 : 0 < n3) :
    n1 * n2 * (n3 + 1) - (n1 + 1) * (n2 + 1) * n3 = (n1 + 1 / 2) * (n2 + 1 / 2) - (n3 + 1 / 2) * (n1 + n2 + 1) + 1 / 4 := by
  ring

end LadderFactorsOfCubicVibrationalCouplings
